import Mathlib

/-!
# Heat of adsorption of an end-on diatomic molecule from bond-order conservation

A diatomic molecule AB stands upright on one atom of a rigid metal surface, bound through A; B does not interact with the metal. The metal–A and A–B bonds are Morse bonds with well depths q and d, each taken as the sole bond of A. The order of a bond is exp[−(length − equilibrium length)/range], and a bond of order s has energy −(well depth)·(2s − s²). The two orders are assumed to add up to one: x for metal–A, 1 − x for A–B. Etot is the sum of the two bond energies, with zero at full separation. Its minimum lies at x = q/(q + d), and the heat of adsorption is the energy of the free molecule (x = 0) minus this minimum. The number w is a ratio of the heat of adsorption to q. For a bare atom A in a threefold hollow, the metal–A bond orders are u, v and 1 − u − v.
-/

open Real

namespace HeatOfAdsorptionOfAnEnd

/-- With the two bond orders adding up to one, the total energy is the quadratic −d − 2qx + (q + d)x² in the metal–A bond order x. -/
theorem total_energy_eq_quadratic_in_bond_order (q d x Etot : ℝ) (hq : 0 < q) (hd : 0 < d) (hx : 0 < x)
    (eEtot : Etot = (-q) * (2 * x - x ^ 2) - d * (2 * (1 - x) - (1 - x) ^ 2)) :
    Etot = (-d) - 2 * q * x + (q + d) * x ^ 2 := by
  subst eEtot
  ring

/-- The total energy equals the constant −d − q²/(q + d) plus (q + d) times the squared deviation of the metal–A bond order from q/(q + d). -/
theorem total_energy_eq_completed_square (q d x Etot : ℝ) (hq : 0 < q) (hd : 0 < d) (hx : 0 < x)
    (eEtot : Etot = (-q) * (2 * x - x ^ 2) - d * (2 * (1 - x) - (1 - x) ^ 2)) :
    Etot = (-d) - q ^ 2 / (q + d) + (q + d) * (x - q / (q + d)) ^ 2 := by
  subst eEtot
  field_simp
  ring

/-- The energy of the free molecule minus the energy at metal–A bond order q/(q + d) is q²/(q + d). -/
theorem heat_of_adsorption_eq (q d : ℝ) (hq : 0 < q) (hd : 0 < d) :
    (-q) * (2 * 0 - 0 ^ 2) - d * (2 * (1 - 0) - (1 - 0) ^ 2) - ((-q) * (2 * (q / (q + d)) - (q / (q + d)) ^ 2) - d * (2 * (1 - q / (q + d)) - (1 - q / (q + d)) ^ 2)) = q ^ 2 / (q + d) := by
  field_simp
  ring

/-- The energy with A alone on the metal atom and B far away, minus the energy at metal–A bond order q/(q + d), is d²/(q + d). -/
theorem energy_to_remove_outer_atom_eq (q d : ℝ) (hq : 0 < q) (hd : 0 < d) :
    (-q) * (2 * 1 - 1 ^ 2) - d * (2 * (1 - 1) - (1 - 1) ^ 2) - ((-q) * (2 * (q / (q + d)) - (q / (q + d)) ^ 2) - d * (2 * (1 - q / (q + d)) - (1 - q / (q + d)) ^ 2)) = d ^ 2 / (q + d) := by
  field_simp
  ring

/-- The derivative of the heat of adsorption q²/(q + d) with respect to the A–B well depth d, at fixed q, is minus the square of the metal–A bond order q/(q + d). -/
theorem deriv_heat_of_adsorption_wrt_internal_bond_depth (q d : ℝ) (hq : 0 < q) (hd : 0 < d) :
    deriv (fun d ↦ q ^ 2 / (q + d)) d = -(q / (q + d)) ^ 2 := by
  have hder : HasDerivAt (fun d ↦ q ^ 2 / (q + d)) _ d :=
    (hasDerivAt_const _ (q ^ 2)).fun_div ((hasDerivAt_id' _).const_add q) (by positivity)
  rw [hder.deriv]
  field_simp
  ring

/-- The derivative of the heat of adsorption q²/(q + d) with respect to the metal–A well depth q, at fixed d, is one minus the square of the A–B bond order d/(q + d). -/
theorem deriv_heat_of_adsorption_wrt_metal_bond_depth (q d : ℝ) (hq : 0 < q) (hd : 0 < d) :
    deriv (fun q ↦ q ^ 2 / (q + d)) q = 1 - (d / (q + d)) ^ 2 := by
  have hder : HasDerivAt (fun q ↦ q ^ 2 / (q + d)) _ q :=
    ((hasDerivAt_id' _).fun_pow 2).fun_div ((hasDerivAt_id' _).add_const d) (by positivity)
  rw [hder.deriv]
  field_simp
  ring

/-- If the A–B well depth is (1/w − 1)q, the expression for the heat of adsorption gives w times the metal–A well depth q. -/
theorem heat_of_adsorption_at_threshold_internal_bond_depth (q w : ℝ) (hq : 0 < q) (hw : 0 < w) (hne : q + (1 / w - 1) * q ≠ 0) :
    q ^ 2 / (q + (1 / w - 1) * q) = w * q := by
  field_simp
  ring

/-- For three metal–A bond orders that add up to one, the sum of their squared deviations from 1/3 equals the sum of their squares minus 1/3. -/
theorem sum_sq_deviation_of_three_bond_orders (u v : ℝ) (hu : 0 < u) (hv : 0 < v) :
    (u - 1 / 3) ^ 2 + (v - 1 / 3) ^ 2 + (1 - u - v - 1 / 3) ^ 2 = u ^ 2 + v ^ 2 + (1 - u - v) ^ 2 - 1 / 3 := by
  ring

end HeatOfAdsorptionOfAnEnd
